import Mathlib

/-!
# Nitrogen profile and equivalent oxide thickness of an oxynitride film

An oxynitride film of thickness tt is a linear dielectric without free charge. Its permittivity is ε_ox(1+aa·y), with contrast aa > 0 and local nitrogen fraction y ∈ [0,1] of mean ȳ. Its equivalent oxide thickness is E = tt·⟨1/(1+u)⟩, where u = aa·y and ⟨…⟩ averages over depth. Profiles are compared at fixed thickness and nitrogen dose, hence fixed mm = ⟨u⟩ and ll = aa·ȳ·tt. Between the uniform and two-layer profiles, E/tt spans the range G = aa²ȳ(1−ȳ)/((1+aa)(1+aa·ȳ)). The variable w is y in the chord identity and ȳ in the low-dose slope; zz = 1−ȳ.

For an exponential profile with decay length la, qq = exp(−tt/la) and bb = ll/la. Then u falls from b = bb/(1−qq) at the silicon interface to b·qq at the surface, and the reduction S = tt−E equals la·ln((1+b)/(1+b·qq)).
-/

open Real

namespace NitrogenProfileAndEquivalentOxideThickness

/-- For positive u and mm, the scaled inverse permittivity 1/(1+u) equals its tangent line at u = mm plus the remainder (u−mm)²/((1+mm)²(1+u)). -/
theorem inverse_permittivity_eq_tangent_add_remainder (u mm : ℝ) (hu : 0 < u) (hmm : 0 < mm) :
    1 / (1 + u) = 1 / (1 + mm) - (u - mm) / (1 + mm) ^ 2 + (u - mm) ^ 2 / ((1 + mm) ^ 2 * (1 + u)) := by
  field_simp
  ring

/-- At local nitrogen fraction w > 0, the chord of the scaled inverse permittivity between fractions 0 and 1, minus its value 1/(1+aa·w), equals aa²w(1−w)/((1+aa)(1+aa·w)). -/
theorem chord_sub_inverse_permittivity_eq (w aa : ℝ) (hw : 0 < w) (haa : 0 < aa) :
    1 - aa * w / (1 + aa) - 1 / (1 + aa * w) = aa ^ 2 * w * (1 - w) / ((1 + aa) * (1 + aa * w)) := by
  field_simp
  ring

/-- As a function of the mean nitrogen fraction w, the ratio G/w, with the factor w cancelled, has derivative −(1+aa) times aa²/(1+aa) at w = 0. -/
theorem range_div_mean_fraction_slope_at_zero_dose (aa : ℝ) (haa : 0 < aa) (hne : (1 + aa) * (1 + aa * 0) ≠ 0) :
    deriv (fun w ↦ aa ^ 2 * (1 - w) / ((1 + aa) * (1 + aa * w))) 0 = (-(1 + aa)) * aa ^ 2 / (1 + aa) := by
  have hder : HasDerivAt (fun w ↦ aa ^ 2 * (1 - w) / ((1 + aa) * (1 + aa * w))) _ 0 :=
    (((hasDerivAt_id' _).const_sub 1).const_mul (aa ^ 2)).fun_div ((((hasDerivAt_id' _).const_mul aa).const_add 1).const_mul (1 + aa)) (by positivity)
  rw [hder.deriv]
  field_simp
  ring

/-- As a function of the nitrogen deficit zz = 1−ȳ, the ratio G/zz, with the factor zz cancelled, has derivative −aa²/(1+aa)³ at zz = 0. -/
theorem range_div_deficit_slope_at_full_nitridation (aa : ℝ) (haa : 0 < aa) (hne : (1 + aa) * (1 + aa * (1 - 0)) ≠ 0) :
    deriv (fun zz ↦ aa ^ 2 * (1 - zz) / ((1 + aa) * (1 + aa * (1 - zz)))) 0 = (-aa ^ 2) / (1 + aa) ^ 3 := by
  have hder : HasDerivAt (fun zz ↦ aa ^ 2 * (1 - zz) / ((1 + aa) * (1 + aa * (1 - zz)))) _ 0 :=
    (((hasDerivAt_id' _).const_sub 1).const_mul (aa ^ 2)).fun_div (((((hasDerivAt_id' _).const_sub 1).const_mul aa).const_add 1).const_mul (1 + aa)) (by positivity)
  rw [hder.deriv]
  field_simp
  ring

/-- For the exponential profile, the ratio (1+b)/(1+b·qq) of interface to surface permittivity, with b = bb/(1−qq), equals (1−qq+bb)/(1−qq+bb·qq), provided the denominators are nonzero. -/
theorem exponential_profile_log_argument_eq (bb qq : ℝ) (hbb : 0 < bb) (hqq : 0 < qq) (hne : 1 + bb * qq / (1 - qq) ≠ 0)
    (hne1 : 1 - qq ≠ 0) (hne2 : 1 - qq + bb * qq ≠ 0) :
    (1 + bb / (1 - qq)) / (1 + bb * qq / (1 - qq)) = (1 - qq + bb) / (1 - qq + bb * qq) := by
  field_simp

/-- At fixed bb, the scaled reduction S/la = ln((1−qq+bb)/(1−qq+bb·qq)) has derivative −bb²/(1+bb) with respect to qq at qq = 0, the narrow-profile limit. -/
theorem reduction_slope_in_narrow_profile_limit (bb : ℝ) (hbb : 0 < bb) (hne : 1 - 0 + bb * 0 ≠ 0) :
    deriv (fun qq ↦ log ((1 - qq + bb) / (1 - qq + bb * qq))) 0 = (-bb ^ 2) / (1 + bb) := by
  have hder : HasDerivAt (fun qq ↦ log ((1 - qq + bb) / (1 - qq + bb * qq))) _ 0 :=
    ((((hasDerivAt_id' _).const_sub 1).add_const bb).fun_div (((hasDerivAt_id' _).const_sub 1).fun_add ((hasDerivAt_id' _).const_mul bb)) (by positivity)).log (by positivity)
  rw [hder.deriv]
  ring

/-- The expression tt·mm²(tt/la)²/(12(1+mm)³), which is the leading excess of E over its uniform value for a broad exponential profile, equals ll²·tt⁴/(12·la²(tt+ll)³) when mm = ll/tt. -/
theorem broad_profile_penalty_term_in_lengths (tt ll la : ℝ) (htt : 0 < tt) (hll : 0 < ll) (hla : 0 < la) :
    tt * (ll / tt) ^ 2 * (tt / la) ^ 2 / (12 * (1 + ll / tt) ^ 3) = ll ^ 2 * tt ^ 4 / (12 * la ^ 2 * (tt + ll) ^ 3) := by
  field_simp

end NitrogenProfileAndEquivalentOxideThickness
